import Mathlib

/-!
# Collisional energy loss per ion pair: dependence on electron temperature and excitation energy

Maxwellian electrons in a plasma lose energy to atoms at rest through ground-state ionization, excitation of one level, and isotropic elastic scattering. In volts, t is the electron temperature, a the ionization energy and b the excitation energy. The ionization and excitation rate coefficients are K_iz0·exp(−a/t) and K_ex0·exp(−b/t), with constant prefactors. The elastic rate coefficient K_el is independent of electron speed. With electron mass m and atomic mass M, the mean loss per elastic collision is 3(m/M)t, to first order in m/M.

Write r = K_ex0/K_iz0 and q = 3(m/M)·K_el/K_iz0. The collisional energy loss per ion pair created is then a + X + L, where X = b·r·exp((a − b)/t) is the excitation loss and L = q·t·exp(a/t) is the elastic loss. The theorems take these expressions as given.
-/

open Real

namespace CollisionalEnergyLossPerIonPair

/-- For positive t, a, b, r and q, the electron temperature t times the derivative of the energy loss per ion pair a + X + L with respect to t equals −X·(a − b)/t − L·(a/t − 1). -/
theorem temperature_mul_deriv_energy_loss_per_ion_pair (t a b r q : ℝ) (ht : 0 < t) (ha : 0 < a) (hb : 0 < b) (hr : 0 < r) (hq : 0 < q) :
    t * deriv (fun t ↦ a + b * r * exp ((a - b) / t) + q * t * exp (a / t)) t = (-b) * r * exp ((a - b) / t) * (a - b) / t - q * t * exp (a / t) * (a / t - 1) := by
  have hder : HasDerivAt (fun t ↦ a + b * r * exp ((a - b) / t) + q * t * exp (a / t)) _ t :=
    ((((hasDerivAt_const _ (a - b)).fun_div (hasDerivAt_id' _) (by positivity)).exp.const_mul (b * r)).const_add a).fun_add (((hasDerivAt_id' _).const_mul q).fun_mul ((hasDerivAt_const _ a).fun_div (hasDerivAt_id' _) (by positivity)).exp)
  rw [hder.deriv]
  field_simp
  ring

/-- At fixed electron temperature t > 0, the product of the excitation energy b > 0 and its Arrhenius factor exp(−b/t) has derivative (1 − b/t)·exp(−b/t) with respect to b. -/
theorem deriv_excitation_energy_mul_arrhenius_factor (t b : ℝ) (ht : 0 < t) (hb : 0 < b) :
    deriv (fun b ↦ b * exp ((-b) / t)) b = (1 - b / t) * exp ((-b) / t) := by
  have hder : HasDerivAt (fun b ↦ b * exp ((-b) / t)) _ b :=
    (hasDerivAt_id' _).fun_mul ((hasDerivAt_id' _).fun_neg.div_const t).exp
  rw [hder.deriv]
  ring

end CollisionalEnergyLossPerIonPair
